import Mathlib

/-!
# Removal of methyl groups by a water pulse: first-order and two-site rate laws

In atomic layer deposition of Al₂O₃, a water pulse removes methyl groups from the surface. At the start of the pulse every site carries one methyl group. Water pressure and temperature are constant and uniform, removal is irreversible, and no methyl groups arrive. The time since the start of the pulse is t, and the removed fraction is the number of groups removed by then, divided by the initial number.

Two cases are considered. If identical sites lose their groups independently, k is the probability per unit time that a remaining group leaves. If each event removes two neighbouring groups, the remaining groups are taken to be randomly distributed over the sites at every moment. In this case k is the number of neighbours of a site times the reaction rate of one neighbouring pair that still carries two groups.
-/

open Real

namespace RemovalOfMethylGroupsByA

/-- For independent sites, the removed fraction 1 − exp(−kt) satisfies the first-order rate law: its time derivative is k times the fraction of groups left. -/
theorem first_order_removed_fraction_satisfies_rate_law (k t : ℝ) (hk : 0 < k) (ht : 0 < t) :
    deriv (fun t ↦ 1 - exp ((-k) * t)) t = k * (1 - (1 - exp ((-k) * t))) := by
  have hder : HasDerivAt (fun t ↦ 1 - exp ((-k) * t)) _ t :=
    ((hasDerivAt_id' _).const_mul (-k)).exp.const_sub 1
  rw [hder.deriv]
  ring

/-- For removal in neighbouring pairs, the removed fraction kt/(1 + kt) satisfies the second-order rate law: its time derivative is k times the square of the fraction of groups left. -/
theorem two_site_removed_fraction_satisfies_rate_law (k t : ℝ) (hk : 0 < k) (ht : 0 < t) :
    deriv (fun t ↦ k * t / (1 + k * t)) t = k * (1 - k * t / (1 + k * t)) ^ 2 := by
  have hder : HasDerivAt (fun t ↦ k * t / (1 + k * t)) _ t :=
    ((hasDerivAt_id' _).const_mul k).fun_div (((hasDerivAt_id' _).const_mul k).const_add 1) (by positivity)
  rw [hder.deriv]
  field_simp
  ring

end RemovalOfMethylGroupsByA
